import Mathlib

/-!
# Heat transfer through the gas-filled gap between a wafer and a chuck

An ideal process gas at reference temperature T carries heat flux q from a wafer to a parallel chuck. Φ is the one-way number flux, k Boltzmann's constant, and g the constant heat capacity ratio c_p/c_v, so c_v = k/(g − 1) per molecule.

Each surface emits a half-Maxwellian stream. For particles of mass m and speed v, ep = mv²/(2kT), and x is the relative temperature change of a stream emitted at T(1 + x).

For a monatomic gas, to first order in the temperature difference, s = q/(2kTΦ). The wafer and chuck emit streams at temperatures T(1 + th1) and T(1 + th2). Since q is the same at both surfaces, the mean energies of arriving atoms are 2kT(1 + th1 − s) at the wafer and 2kT(1 + th2 + s) at the chuck.
-/

open Real

namespace HeatTransferThroughTheGasFilled

/-- For positive g ≠ 1, the energy per crossing molecule in units of kT, 1/(g − 1) + 1/2, equals (g + 1)/(2(g − 1)). -/
theorem energy_per_crossing_molecule_coefficient (g : ℝ) (hg : 0 < g) (hne : g - 1 ≠ 0) (hne1 : 2 * (g - 1) ≠ 0) :
    1 / (g - 1) + 1 / 2 = (g + 1) / (2 * (g - 1)) := by
  field_simp
  ring

/-- At fixed number flux, the distribution of a stream emitted at T(1 + x) relative to one emitted at T is exp(ep − ep/(1 + x))/(1 + x)². For positive ep, its derivative with respect to x at x = 0 is ep − 2. -/
theorem emitted_stream_linear_temperature_response (ep : ℝ) (hep : 0 < ep) (hne : (1 + 0) ^ 2 ≠ 0) :
    deriv (fun x ↦ 1 / (1 + x) ^ 2 * exp (ep - ep / (1 + x))) 0 = ep - 2 := by
  have hder : HasDerivAt (fun x ↦ 1 / (1 + x) ^ 2 * exp (ep - ep / (1 + x))) _ 0 :=
    ((hasDerivAt_const _ 1).fun_div (((hasDerivAt_id' _).const_add 1).fun_pow 2) (by positivity)).fun_mul (((hasDerivAt_const _ ep).fun_div ((hasDerivAt_id' _).const_add 1) (by positivity)).const_sub ep).exp
  rw [hder.deriv]
  simp
  ring

/-- For positive s, th1 and th2, the difference of squared relative energy deviations at the chuck (arriving minus emitted), less that at the wafer (emitted minus arriving), equals 2s(s − (th1 − th2)). -/
theorem squared_stream_deviations_difference_factors (s th1 th2 : ℝ) (hs : 0 < s) (hth1 : 0 < th1) (hth2 : 0 < th2) :
    (th2 + s) ^ 2 - th2 ^ 2 - (th1 ^ 2 - (th1 - s) ^ 2) = 2 * s * (s - (th1 - th2)) := by
  ring

end HeatTransferThroughTheGasFilled
